import Mathlib

/-!
# Charge transient and static capacitance of a MOS capacitor after a small voltage step

A p-type MOS capacitor in inversion receives a small gate-voltage step dv at time t = 0. The response is linearized, holes respond instantly, interface traps and series resistance are absent, and only depletion-layer generation feeds the inversion layer.

The capacitances are co (oxide), cd (depletion), cn (inversion layer) and cs = co + cd; chf is the high-frequency capacitance and ct the slow transient's contribution. ps is the surface-potential change, qn the increase in electron-charge magnitude, qinf its final value and ts the decay time. The generation current is the conductance gg times the quasi-Fermi splitting ps − qn/cn.

In a simulation with time step hh, qp and qnext are successive values of qn. For run length x·ts, taking the last current sample as the final current underestimates the low-frequency capacitance, obtained from the current transient's area, by ct·(1 + x)·exp(−x).
-/

open Real

namespace ChargeTransientAndStaticCapacitanceOf

/-- With the surface-potential change ps = (co·dv − qn)/cs, the change in gate charge co·(dv − ps) equals the depletion contribution cd·ps plus the electron contribution qn. -/
theorem surface_potential_satisfies_gauss_law (co cd cn gg t dv cs qinf ts qn ps : ℝ) (hco : 0 < co) (hcd : 0 < cd) (hcn : 0 < cn)
    (hgg : 0 < gg) (ht : 0 < t) (hdv : 0 < dv) (ecs : cs = co + cd)
    (eqinf : qinf = co * cn * dv / (cs + cn)) (ets : ts = cs * cn / (gg * (cs + cn)))
    (eqn : qn = qinf * (1 - exp ((-t) / ts))) (eps : ps = (co * dv - qn) / cs) :
    co * (dv - ps) = cd * ps + qn := by
  subst eps eqn ets eqinf ecs
  field_simp
  ring

/-- For t > 0, the time derivative of qn = qinf·(1 − exp(−t/ts)), with qinf = co·cn·dv/(cs + cn) and ts = cs·cn/(gg·(cs + cn)), equals the generation current gg·(ps − qn/cn). -/
theorem exponential_charge_satisfies_electron_continuity (co cd cn gg t dv cs qinf ts qn ps : ℝ) (hco : 0 < co) (hcd : 0 < cd) (hcn : 0 < cn)
    (hgg : 0 < gg) (ht : 0 < t) (hdv : 0 < dv) (ecs : cs = co + cd)
    (eqinf : qinf = co * cn * dv / (cs + cn)) (ets : ts = cs * cn / (gg * (cs + cn)))
    (eqn : qn = qinf * (1 - exp ((-t) / ts))) (eps : ps = (co * dv - qn) / cs) :
    deriv (fun t ↦ co * cn * dv / (co + cd + cn) * (1 - exp ((-t) / ((co + cd) * cn / (gg * (co + cd + cn)))))) t = gg * (ps - qn / cn) := by
  subst eps eqn ets eqinf ecs
  have hder : HasDerivAt (fun t ↦ co * cn * dv / (co + cd + cn) * (1 - exp ((-t) / ((co + cd) * cn / (gg * (co + cd + cn)))))) _ t :=
    (((hasDerivAt_id' _).fun_neg.div_const ((co + cd) * cn / (gg * (co + cd + cn)))).exp.const_sub 1).const_mul (co * cn * dv / (co + cd + cn))
  rw [hder.deriv]
  field_simp
  ring

/-- For t > 0, the change in gate charge co·(dv − ps) equals dv·(chf + ct·(1 − exp(−t/ts))), where chf = co·cd/cs and ct = co²·cn/(cs·(cs + cn)). -/
theorem gate_charge_is_instant_plus_relaxing_part (co cd cn gg t dv cs chf ct qinf ts qn ps : ℝ) (hco : 0 < co) (hcd : 0 < cd)
    (hcn : 0 < cn) (hgg : 0 < gg) (ht : 0 < t) (hdv : 0 < dv) (ecs : cs = co + cd)
    (echf : chf = co * cd / cs) (ect : ct = co ^ 2 * cn / (cs * (cs + cn)))
    (eqinf : qinf = co * cn * dv / (cs + cn)) (ets : ts = cs * cn / (gg * (cs + cn)))
    (eqn : qn = qinf * (1 - exp ((-t) / ts))) (eps : ps = (co * dv - qn) / cs) :
    co * (dv - ps) = dv * (chf + ct * (1 - exp ((-t) / ts))) := by
  subst eps eqn ets eqinf ect echf ecs
  field_simp
  ring

/-- For t > 0, the time derivative of the gate charge is (ct·dv/ts)·exp(−t/ts). -/
theorem gate_charging_current_decays_exponentially (co cd cn gg t dv cs ct ts : ℝ) (hco : 0 < co) (hcd : 0 < cd) (hcn : 0 < cn)
    (hgg : 0 < gg) (ht : 0 < t) (hdv : 0 < dv) (ecs : cs = co + cd)
    (ect : ct = co ^ 2 * cn / (cs * (cs + cn))) (ets : ts = cs * cn / (gg * (cs + cn))) :
    deriv (fun t ↦ co * (dv - (co * dv - co * cn * dv / (co + cd + cn) * (1 - exp ((-t) / ((co + cd) * cn / (gg * (co + cd + cn)))))) / (co + cd))) t = ct * dv * exp ((-t) / ts) / ts := by
  subst ets ect ecs
  have hder : HasDerivAt (fun t ↦ co * (dv - (co * dv - co * cn * dv / (co + cd + cn) * (1 - exp ((-t) / ((co + cd) * cn / (gg * (co + cd + cn)))))) / (co + cd))) _ t :=
    (((((((hasDerivAt_id' _).fun_neg.div_const ((co + cd) * cn / (gg * (co + cd + cn)))).exp.const_sub 1).const_mul (co * cn * dv / (co + cd + cn))).const_sub (co * dv)).div_const (co + cd)).const_sub dv).const_mul co
  rw [hder.deriv]
  field_simp

/-- The sum chf + ct equals co·(cd + cn)/(co + cd + cn), the capacitance of the oxide in series with the parallel depletion and inversion-layer capacitances. -/
theorem static_capacitance_is_series_parallel_combination (co cd cn cs chf ct : ℝ) (hco : 0 < co) (hcd : 0 < cd) (hcn : 0 < cn)
    (ecs : cs = co + cd) (echf : chf = co * cd / cs)
    (ect : ct = co ^ 2 * cn / (cs * (cs + cn))) :
    chf + ct = co * (cd + cn) / (co + cd + cn) := by
  subst ect echf ecs
  field_simp
  ring

/-- Starting from a positive electron charge qp, dividing the remaining deficit qinf − qp by 1 + hh/ts gives a charge qnext that satisfies the backward Euler equation for electron continuity: (qnext − qp)/hh equals the generation current evaluated at qnext. -/
theorem geometric_update_solves_backward_euler_step (co cd cn gg dv hh qp cs qinf ts qnext : ℝ) (hco : 0 < co) (hcd : 0 < cd) (hcn : 0 < cn)
    (hgg : 0 < gg) (hdv : 0 < dv) (hhh : 0 < hh) (hqp : 0 < qp) (ecs : cs = co + cd)
    (eqinf : qinf = co * cn * dv / (cs + cn)) (ets : ts = cs * cn / (gg * (cs + cn)))
    (eqnext : qnext = qinf - (qinf - qp) / (1 + hh / ts)) :
    (qnext - qp) / hh = gg * ((co * dv - qnext) / cs - qnext / cn) := by
  subst eqnext ets eqinf ecs
  field_simp
  ring

/-- For x > 0, the derivative of the finite-run error factor (1 + x)·exp(−x) with respect to the scaled run length x is −x·exp(−x). -/
theorem derivative_of_finite_run_error_factor (x : ℝ) (hx : 0 < x) :
    deriv (fun x ↦ (1 + x) * exp (-x)) x = (-x) * exp (-x) := by
  have hder : HasDerivAt (fun x ↦ (1 + x) * exp (-x)) _ x :=
    ((hasDerivAt_id' _).const_add 1).fun_mul (hasDerivAt_id' _).fun_neg.exp
  rw [hder.deriv]
  ring

end ChargeTransientAndStaticCapacitanceOf
